import Mathlib

/-!
# Sensitivity of the required cooling rate to starting temperature and activation energy

Metastable active phosphorus in silicon is lost irreversibly by a first-order process with an Arrhenius rate r(T) while the silicon cools linearly from the temperature T₀. A fraction F of it has to survive. For an activation energy E ≫ kT₀, with k the Boltzmann constant, the required cooling rate is approximately b* = r(T₀)·k·T₀²/(E·ln(1/F)).

In `cooling_rate_log_slope_in_start_temperature`, `t` is T₀ in kelvin and `a` is E/k. At fixed E, F and Arrhenius prefactor, b* is proportional to t²·exp(−a/t).

In `cooling_rate_log_slope_in_activation_energy`, `y` is E and `a` is (1/k)·(1/Tₐ − 1/T₀), where Tₐ < T₀ is the temperature at which the loss rate is held fixed as E varies. At fixed T₀, Tₐ and F, b* is proportional to exp(a·y)/y.
-/

open Real

namespace SensitivityOfTheRequiredCoolingRate

/-- The derivative of ln b* with respect to ln T₀ is E/(kT₀) + 2, for b* proportional to T₀²·exp(−E/(kT₀)). -/
theorem cooling_rate_log_slope_in_start_temperature (a t : ℝ) (ha : 0 < a) (ht : 0 < t) :
    t * deriv (fun t ↦ log (t ^ 2 * exp ((-a) / t))) t = a / t + 2 := by
  have hder : HasDerivAt (fun t ↦ log (t ^ 2 * exp ((-a) / t))) _ t :=
    (((hasDerivAt_id' _).fun_pow 2).fun_mul ((hasDerivAt_const _ (-a)).fun_div (hasDerivAt_id' _) (by positivity)).exp).log (by positivity)
  rw [hder.deriv]
  field_simp
  ring

/-- With the loss rate held fixed at a temperature Tₐ below T₀, the derivative of ln b* with respect to E is (1/k)·(1/Tₐ − 1/T₀) − 1/E. -/
theorem cooling_rate_log_slope_in_activation_energy (y a : ℝ) (hy : 0 < y) (ha : 0 < a) :
    deriv (fun y ↦ log (exp (a * y) / y)) y = a - 1 / y := by
  have hder : HasDerivAt (fun y ↦ log (exp (a * y) / y)) _ y :=
    (((hasDerivAt_id' _).const_mul a).exp.fun_div (hasDerivAt_id' _) (by positivity)).log (by positivity)
  rw [hder.deriv]
  field_simp

end SensitivityOfTheRequiredCoolingRate
